import Mathlib

/-!
# Response of the GaAs₁₋ₓSbₓ composition to the Sb₂/As₂ pressure ratio

An unstrained GaAs₁₋ₓSbₓ film at temperature T, modelled as a regular solution with constant interaction parameter W, is in equilibrium with an ideal gas of Sb₂ and As₂. Here r is the pressure ratio p(Sb₂)/p(As₂), Keq is the equilibrium constant of GaAs + ½Sb₂ ⇌ GaSb + ½As₂, and ρ = Keq·√r is the normalised gas ratio.

The premises are the equilibrium condition ln ρ = ln(x/(1−x)) + w(1−2x), where w = W/(RT) and R is the gas constant, and the resulting susceptibility χ = dx/d(ln ρ) = x(1−x)/(1−2wx(1−x)).

The variable t = T/Tc is the temperature divided by the critical temperature Tc = W/(2R), so that w = 2/t. The variable u = 2x−1 is twice the deviation of the Sb fraction x from ½, so that x = (1+u)/2. In the theorems, log is the natural logarithm.
-/

open Real

namespace ResponseOfTheGaasSbComposition

/-- For positive r and fixed positive Keq, r times the derivative of ln ρ = ln(Keq·√r) with respect to r equals ½. That is, d(ln ρ)/d(ln r) = ½. -/
theorem log_normalised_gas_ratio_slope_eq_half (r Keq : ℝ) (hr : 0 < r) (hKeq : 0 < Keq) :
    r * deriv (fun r ↦ log (Keq * √r)) r = 1 / 2 := by
  have hder : HasDerivAt (fun r ↦ log (Keq * √r)) _ r :=
    (((hasDerivAt_id' _).sqrt (by positivity)).const_mul Keq).log (by positivity)
  rw [hder.deriv]
  grind

/-- At x = ½ and w = 2/t, with t > 0 and t ≠ 1, the susceptibility expression x(1−x)/(1−2wx(1−x)) equals 1/(4(1−1/t)). -/
theorem susceptibility_at_half_composition (t : ℝ) (ht : 0 < t) (hne : 1 - 2 * (2 / t) * (1 / 2) * (1 - 1 / 2) ≠ 0)
    (hne1 : 4 * (1 - 1 / t) ≠ 0) :
    1 / 2 * (1 - 1 / 2) / (1 - 2 * (2 / t) * (1 / 2) * (1 - 1 / 2)) = 1 / (4 * (1 - 1 / t)) := by
  field_simp
  ring

/-- For w > 0, u > 0 and u ≠ 1, substituting x = (1+u)/2 turns the right-hand side of the equilibrium condition, ln(x/(1−x)) + w(1−2x), into ln((1+u)/(1−u)) − wu. -/
theorem equilibrium_expression_in_centred_composition (u w : ℝ) (hu : 0 < u) (hw : 0 < w) (hne : 1 - (1 + u) / 2 ≠ 0) (hne1 : 1 - u ≠ 0) :
    log ((1 + u) / 2 / (1 - (1 + u) / 2)) + w * (1 - 2 * ((1 + u) / 2)) = log ((1 + u) / (1 - u)) - w * u := by
  field_simp
  ring

end ResponseOfTheGaasSbComposition
